import Mathlib

/-!
# Spin-dependent recombination: spin-selective capture and the change in carrier density at saturation

Conduction electrons in a semiconductor are captured by spin-1/2 centres. Capture requires a singlet and the spins are uncorrelated. Pc and Pd are the polarisations (up minus down probability) of carriers and centres along the static field, nn is the initial carrier density, t is time, and k1 is the capture frequency of a carrier facing unpolarised centres. Up and down carriers are captured with frequencies k1(1 − Pd) and k1(1 + Pd).

In a photoconductor, gen is the fixed generation rate per volume, K1 the frequency of spin-dependent capture for unpolarised spins, K2 that of a parallel spin-independent channel, and q the product of the two thermal polarisations. Saturating the spin resonance changes the spin-dependent capture frequency from K1(1 − q) to K1, at fixed centre density. The steady carrier density is gen divided by the total capture frequency.
-/

open Real

namespace SpinDependentRecombinationSpinSelectiveCapture

/-- If the up and down carrier densities start at nn(1 ± Pc)/2 and decay exponentially with the constant capture frequencies k1(1 ∓ Pd), their difference, up minus down, has time derivative −k1·nn·(Pc − Pd) at t = 0. -/
theorem initial_rate_of_spin_density_difference_under_capture (Pc Pd k1 nn : ℝ) (hk1 : 0 < k1) (hnn : 0 < nn) :
    deriv (fun t ↦ nn * (1 + Pc) / 2 * exp ((-k1) * (1 - Pd) * t) - nn * (1 - Pc) / 2 * exp ((-k1) * (1 + Pd) * t)) 0 = (-k1) * nn * (Pc - Pd) := by
  have hder : HasDerivAt (fun t ↦ nn * (1 + Pc) / 2 * exp ((-k1) * (1 - Pd) * t) - nn * (1 - Pc) / 2 * exp ((-k1) * (1 + Pd) * t)) _ 0 :=
    (((hasDerivAt_id' _).const_mul ((-k1) * (1 - Pd))).exp.const_mul (nn * (1 + Pc) / 2)).fun_sub (((hasDerivAt_id' _).const_mul ((-k1) * (1 + Pd))).exp.const_mul (nn * (1 - Pc) / 2))
  rw [hder.deriv]
  simp
  ring

/-- At fixed generation rate, the relative change of the steady carrier density from gen/(K1(1 − q) + K2) before the drive to gen/(K1 + K2) at saturation is −K1·q/(K1 + K2). -/
theorem relative_carrier_density_change_at_saturation (gen K1 K2 q : ℝ) (hgen : 0 < gen) (hK1 : 0 < K1) (hK2 : 0 < K2) (hq : 0 < q)
    (hne : gen / (K1 * (1 - q) + K2) ≠ 0) (hne1 : K1 * (1 - q) + K2 ≠ 0) :
    gen / (K1 + K2) / (gen / (K1 * (1 - q) + K2)) - 1 = (-K1) * q / (K1 + K2) := by
  field_simp
  ring

end SpinDependentRecombinationSpinSelectiveCapture
